import Mathlib

/-!
# Drift transit time of an electron across a pixel

An electron drifts along a straight path of length ell, over which the electrostatic potential rises by pot. The local field f is the derivative of the potential with respect to position along the path; it is positive and constant in time. The drift velocity is mob·f/(1 + mob·f/vsat), with the mobility mob and the saturation velocity vsat the same everywhere. Diffusion and the field of the moving charge itself are neglected. The mean field is g = pot/ell. Where the path is split into two sections with a uniform field in each, the first has the fraction a of the length and the fraction u of the potential rise. A prescribed transit time is called tt. In a uniform field the transit time is ell²/(mob·pot) + ell/vsat.
-/

open Real

namespace DriftTransitTimeOfAnElectron

/-- The reciprocal of the drift velocity is the sum of a mobility term 1/(mob·f) and a saturation term 1/vsat. -/
theorem inverse_drift_velocity_eq_mobility_term_add_saturation_term (f mob vsat : ℝ) (hf : 0 < f) (hmob : 0 < mob) (hvsat : 0 < vsat) :
    1 / (mob * f / (1 + mob * f / vsat)) = 1 / (mob * f) + 1 / vsat := by
  field_simp

/-- For two sections with uniform fields, the sum of each section's length divided by its field, in units of ell²/pot, equals 1 plus (a − u)²/(u(1 − u)). -/
theorem two_section_length_over_field_sum (a u : ℝ) (ha : 0 < a) (hu : 0 < u) (hne : 1 - u ≠ 0) (hne1 : u * (1 - u) ≠ 0) :
    a ^ 2 / u + (1 - a) ^ 2 / (1 - u) = 1 + (a - u) ^ 2 / (u * (1 - u)) := by
  field_simp
  ring

/-- The squared deviation of the local field from the mean field, divided by the local field, equals f − 2g + g²/f. -/
theorem squared_field_deviation_over_field_expansion (f g : ℝ) (hf : 0 < f) (hg : 0 < g) :
    (f - g) ^ 2 / f = f - 2 * g + g ^ 2 / f := by
  field_simp
  ring

/-- With a potential rise of ell²/(mob·(tt − ell/vsat)), the formula for the transit time in a uniform field gives the prescribed time tt. -/
theorem uniform_field_transit_time_at_voltage_for_prescribed_time (mob vsat ell tt : ℝ) (hmob : 0 < mob) (hvsat : 0 < vsat) (hell : 0 < ell) (htt : 0 < tt)
    (hne : mob * (ell ^ 2 / (mob * (tt - ell / vsat))) ≠ 0)
    (hne1 : mob * (tt - ell / vsat) ≠ 0) :
    ell ^ 2 / (mob * (ell ^ 2 / (mob * (tt - ell / vsat)))) + ell / vsat = tt := by
  field_simp
  ring

/-- When the potential rise is doubled at fixed length, the transit time in a uniform field becomes half the original time plus ell/(2·vsat). -/
theorem uniform_field_transit_time_at_doubled_voltage (mob vsat ell pot : ℝ) (hmob : 0 < mob) (hvsat : 0 < vsat) (hell : 0 < ell)
    (hpot : 0 < pot) :
    ell ^ 2 / (mob * 2 * pot) + ell / vsat = (ell ^ 2 / (mob * pot) + ell / vsat) / 2 + ell / (2 * vsat) := by
  ring

/-- When the length is halved at fixed potential rise, the transit time in a uniform field becomes half the original time minus ell²/(4·mob·pot). -/
theorem uniform_field_transit_time_at_halved_length (mob vsat ell pot : ℝ) (hmob : 0 < mob) (hvsat : 0 < vsat) (hell : 0 < ell)
    (hpot : 0 < pot) :
    (ell / 2) ^ 2 / (mob * pot) + ell / (2 * vsat) = (ell ^ 2 / (mob * pot) + ell / vsat) / 2 - ell ^ 2 / (4 * mob * pot) := by
  ring

end DriftTransitTimeOfAnElectron
